import Mathlib

/-!
# Eigenvector-following: the climbing step and the gradient of an ethane torsion model

Eigenvector-following seeks a saddle of a potential energy surface by climbing one Hessian eigenmode and descending the others. Coordinates are dimensionless: angles in radians, lengths divided by a fixed length ℓ. For the climbed mode, b is the Hessian eigenvalue, g the gradient component, lam the upper root of lam(lam − b) = g², and hk = −g/(b − lam) the shifted Newton–Raphson step.

Ethane torsion is modelled by the assumed potential V = As(1 + cos 3x)(1 − als·y) + Ks·y²/2. Here x is the torsion angle (0 when eclipsed), and y = (r − r₀)/ℓ is the scaled displacement of the C–C distance r from its staggered value r₀. As = V₃/2 is half the barrier height at r₀; als = aℓ, with a the fractional barrier decrease per unit elongation; Ks = κℓ², with κ the stretching force constant. All three are positive.
-/

open Real

namespace EigenvectorFollowingTheClimbingStepAnd

/-- For a positive gradient component g and nonzero denominators, the step hk = −g/(b − lam) with shift lam = b/2 + √(b² + 4g²)/2 equals 2g/(√(b² + 4g²) − b). -/
theorem climbing_step_closed_form (b g lam hk : ℝ) (hg : 0 < g) (hne : b - lam ≠ 0) (hne1 : √(b ^ 2 + 4 * g ^ 2) - b ≠ 0)
    (elam : lam = b / 2 + √(b ^ 2 + 4 * g ^ 2) / 2) (ehk : hk = (-g) / (b - lam)) :
    hk = 2 * g / (√(b ^ 2 + 4 * g ^ 2) - b) := by
  subst ehk elam
  grind

/-- The derivative of the model potential with respect to the torsion angle x, at fixed C–C stretch y, is −3·As·(1 − als·y)·sin 3x. -/
theorem ethane_potential_deriv_torsion_angle (x y As als Ks : ℝ) (hAs : 0 < As) (hals : 0 < als) (hKs : 0 < Ks) :
    deriv (fun x ↦ As * (1 + cos (3 * x)) * (1 - als * y) + Ks * y ^ 2 / 2) x = (-3) * As * (1 - als * y) * sin (3 * x) := by
  have hder : HasDerivAt (fun x ↦ As * (1 + cos (3 * x)) * (1 - als * y) + Ks * y ^ 2 / 2) _ x :=
    (((((hasDerivAt_id' _).const_mul 3).cos.const_add 1).const_mul As).mul_const (1 - als * y)).add_const (Ks * y ^ 2 / 2)
  rw [hder.deriv]
  ring

/-- The derivative of the model potential with respect to the scaled C–C stretch y, at fixed torsion angle x, is Ks·y − als·As·(1 + cos 3x). -/
theorem ethane_potential_deriv_bond_stretch (x y As als Ks : ℝ) (hAs : 0 < As) (hals : 0 < als) (hKs : 0 < Ks) :
    deriv (fun y ↦ As * (1 + cos (3 * x)) * (1 - als * y) + Ks * y ^ 2 / 2) y = Ks * y - als * As * (1 + cos (3 * x)) := by
  have hder : HasDerivAt (fun y ↦ As * (1 + cos (3 * x)) * (1 - als * y) + Ks * y ^ 2 / 2) _ y :=
    ((((hasDerivAt_id' _).const_mul als).const_sub 1).const_mul (As * (1 + cos (3 * x)))).fun_add ((((hasDerivAt_id' _).fun_pow 2).const_mul Ks).div_const 2)
  rw [hder.deriv]
  ring

end EigenvectorFollowingTheClimbingStepAnd
